import Mathlib

/-!
# Triple-Junction Count and Line Likelihood for C54 Nucleation in TiSi₂

Narrow lines are cut from a C49 TiSi₂ film and annealed. In the model used here, C54 is assumed to nucleate only at triple junctions of the grain boundaries.

A brick wall in a rectangular frame serves as a test pattern for counting such junctions. It has an even number r of rows, with z whole bricks in each odd row, and z − 1 whole bricks and two half bricks in each even row.

For the lines, el is the length of a line, nl the number of lines of that length, and ku the number of these left without C54. The lines are taken as independent, each having no C54 nucleus with probability exp(−la·el), where la is a positive constant per unit length. The log-likelihood is written up to a term independent of la.
-/

open Real

namespace TripleJunctionCountAndLineLikelihood

/-- In the brick wall, the number of triple junctions equals twice the number of brick pieces, minus the number of points where joints meet the frame, minus two. -/
theorem brick_wall_triple_junction_count (r z : ℝ) (hr : 0 < r) (hz : 0 < z) :
    (r - 1) * (z - 1 + z) = 2 * r * (z + 1 / 2) - (2 * (r - 1) + (z - 1) + z) - 2 := by
  ring

/-- The derivative with respect to la of the log-likelihood for lines of one length is el·(nl·P − ku)/(1 − P), where P = exp(−la·el) is the probability that a line has no C54 nucleus. -/
theorem deriv_log_likelihood_one_length (la el nl ku : ℝ) (hla : 0 < la) (hel : 0 < el) (hnl : 0 < nl) (hku : 0 < ku)
    (hne : 1 - exp ((-la) * el) ≠ 0) :
    deriv (fun la ↦ (-ku) * la * el + (nl - ku) * log (1 - exp ((-la) * el))) la = el * (nl * exp ((-la) * el) - ku) / (1 - exp ((-la) * el)) := by
  have hder : HasDerivAt (fun la ↦ (-ku) * la * el + (nl - ku) * log (1 - exp ((-la) * el))) _ la :=
    (((hasDerivAt_id' _).const_mul (-ku)).mul_const el).fun_add (((((hasDerivAt_id' _).fun_neg.mul_const el).exp.const_sub 1).log hne).const_mul (nl - ku))
  rw [hder.deriv]
  grind

end TripleJunctionCountAndLineLikelihood
